import Mathlib

/-!
# Threshold voltage of a double-gate junctionless transistor with abrupt depletion

An n-type junctionless transistor has a body of thickness th, permittivity es and uniform donor density Nd between two identical gates at voltage V_G. Each oxide has thickness tx, permittivity eo and capacitance Cx = eo/tx; q is the elementary charge. Capacitances and electron numbers are per sidewall area.

Electrostatics is one-dimensional, electrons are in equilibrium, and depletion is abrupt. Depletion layers of width w then require V_G−V_FB = −q·Nd·w²/(2·es) − q·Nd·w/Cx, with V_FB the flat-band voltage. At the threshold V_T they meet: w = th/2. Dsym = V_FB−V_T is the body term q·Nd·th²/(8·es) plus the oxide term q·Nd·th/(2·Cx).

Between threshold and flat band, D = V_FB−V_G, wsol is the corresponding w, ns = Nd·(th−2w) counts the remaining electrons, sf = ns/(Nd·th) is their fraction, and Vover = V_G−V_T. CTs is the capacitance of both gates together at threshold.
-/

open Real

namespace ThresholdVoltageOfADoubleGate

/-- At the depletion width w = th/2, the expression for V_G − V_FB equals −Dsym, minus the sum of the body term and the oxide term. -/
theorem gate_voltage_at_full_depletion (q Nd es Cx th Dsym : ℝ) (hq : 0 < q) (hNd : 0 < Nd) (hes : 0 < es) (hCx : 0 < Cx)
    (hth : 0 < th) (eDsym : Dsym = q * Nd * th ^ 2 / (8 * es) + q * Nd * th / (2 * Cx)) :
    (-q) * Nd * (th / 2) ^ 2 / (2 * es) - q * Nd * (th / 2) / Cx = -Dsym := by
  subst eDsym
  ring

/-- The ratio of the body term to the oxide term is th/(4ℓ), where ℓ = es/Cx is the thickness of semiconductor with the same capacitance as one oxide. -/
theorem ratio_of_body_term_to_oxide_term (q Nd es Cx th : ℝ) (hq : 0 < q) (hNd : 0 < Nd) (hes : 0 < es) (hCx : 0 < Cx)
    (hth : 0 < th) :
    q * Nd * th ^ 2 / (8 * es) / (q * Nd * th / (2 * Cx)) = th / (4 * es / Cx) := by
  field_simp
  ring

/-- The derivative of V_T − V_FB with respect to the body thickness th is −q·Nd·th/(4·es) − q·Nd/(2·Cx). -/
theorem threshold_offset_deriv_body_thickness (q Nd es Cx th : ℝ) (hq : 0 < q) (hNd : 0 < Nd) (hes : 0 < es) (hCx : 0 < Cx)
    (hth : 0 < th) :
    deriv (fun th ↦ -(q * Nd * th ^ 2 / (8 * es) + q * Nd * th / (2 * Cx))) th = (-q) * Nd * th / (4 * es) - q * Nd / (2 * Cx) := by
  have hder : HasDerivAt (fun th ↦ -(q * Nd * th ^ 2 / (8 * es) + q * Nd * th / (2 * Cx))) _ th :=
    (((((hasDerivAt_id' _).fun_pow 2).const_mul (q * Nd)).div_const (8 * es)).fun_add (((hasDerivAt_id' _).const_mul (q * Nd)).div_const (2 * Cx))).fun_neg
  rw [hder.deriv]
  ring

/-- The derivative of V_T − V_FB with respect to the donor density Nd is −Dsym/Nd. -/
theorem threshold_offset_deriv_doping (q Nd es Cx th Dsym : ℝ) (hq : 0 < q) (hNd : 0 < Nd) (hes : 0 < es) (hCx : 0 < Cx)
    (hth : 0 < th) (eDsym : Dsym = q * Nd * th ^ 2 / (8 * es) + q * Nd * th / (2 * Cx)) :
    deriv (fun Nd ↦ -(q * Nd * th ^ 2 / (8 * es) + q * Nd * th / (2 * Cx))) Nd = (-Dsym) / Nd := by
  subst eDsym
  have hder : HasDerivAt (fun Nd ↦ -(q * Nd * th ^ 2 / (8 * es) + q * Nd * th / (2 * Cx))) _ Nd :=
    (((((hasDerivAt_id' _).const_mul q).mul_const (th ^ 2)).div_const (8 * es)).fun_add ((((hasDerivAt_id' _).const_mul q).mul_const th).div_const (2 * Cx))).fun_neg
  rw [hder.deriv]
  field_simp

/-- With Cx = eo/tx, the derivative of V_T − V_FB with respect to the oxide thickness tx is −q·Nd·th/(2·eo). -/
theorem threshold_offset_deriv_oxide_thickness (q Nd es th eo tx : ℝ) (hq : 0 < q) (hNd : 0 < Nd) (hes : 0 < es) (hth : 0 < th)
    (heo : 0 < eo) (htx : 0 < tx) :
    deriv (fun tx ↦ -(q * Nd * th ^ 2 / (8 * es) + q * Nd * th / (2 * (eo / tx)))) tx = (-q) * Nd * th / (2 * eo) := by
  have hder : HasDerivAt (fun tx ↦ -(q * Nd * th ^ 2 / (8 * es) + q * Nd * th / (2 * (eo / tx)))) _ tx :=
    (((hasDerivAt_const _ (q * Nd * th)).fun_div (((hasDerivAt_const _ eo).fun_div (hasDerivAt_id' _) (by positivity)).const_mul 2) (by positivity)).const_add (q * Nd * th ^ 2 / (8 * es))).fun_neg
  rw [hder.deriv]
  field_simp
  ring

/-- At the depletion width w = th/2 − ns/(2·Nd), the expression for V_G − V_T equals q·ns/CTs − q·ns²/(8·es·Nd), where CTs = 2/(1/Cx + th/(2·es)). -/
theorem overdrive_in_terms_of_electron_sheet_density (q Nd es Cx th ns Dsym CTs Vover : ℝ) (hq : 0 < q) (hNd : 0 < Nd) (hes : 0 < es)
    (hCx : 0 < Cx) (hth : 0 < th) (hns : 0 < ns)
    (eDsym : Dsym = q * Nd * th ^ 2 / (8 * es) + q * Nd * th / (2 * Cx))
    (eCTs : CTs = 2 / (1 / Cx + th / (2 * es)))
    (eVover : Vover = q * ns / CTs - q * ns ^ 2 / (8 * es * Nd)) :
    (-q) * Nd * (th / 2 - ns / (2 * Nd)) ^ 2 / (2 * es) - q * Nd * (th / 2 - ns / (2 * Nd)) / Cx + Dsym = Vover := by
  subst eVover eCTs eDsym
  field_simp
  ring

/-- With the depletion width wsol = √((es/Cx)² + 2·es·D/(q·Nd)) − es/Cx and ns = Nd·(th − 2·wsol), the gate capacitance −q·dns/dD equals 2/(1/Cx + wsol/es). This is twice the capacitance of one oxide and one depletion layer in series. -/
theorem gate_capacitance_is_twice_series_capacitance (q Nd es Cx th D wsol : ℝ) (hq : 0 < q) (hNd : 0 < Nd) (hes : 0 < es) (hCx : 0 < Cx)
    (hth : 0 < th) (hD : 0 < D) (hne : 1 / Cx + wsol / es ≠ 0)
    (ewsol : wsol = √((es / Cx) ^ 2 + 2 * es * D / (q * Nd)) - es / Cx) :
    (-q) * deriv (fun D ↦ Nd * (th - 2 * (√((es / Cx) ^ 2 + 2 * es * D / (q * Nd)) - es / Cx))) D = 2 / (1 / Cx + wsol / es) := by
  subst ewsol
  have hder : HasDerivAt (fun D ↦ Nd * (th - 2 * (√((es / Cx) ^ 2 + 2 * es * D / (q * Nd)) - es / Cx))) _ D :=
    ((((((((hasDerivAt_id' _).const_mul (2 * es)).div_const (q * Nd)).const_add ((es / Cx) ^ 2)).sqrt (by positivity)).sub_const (es / Cx)).const_mul 2).const_sub th).const_mul Nd
  rw [hder.deriv]
  field_simp
  ring

/-- For Vover = q·ns/CTs − q·ns²/(8·es·Nd) as a function of ns, the tangent at ns = sf·Nd·th meets the voltage axis at Vover − ns·dVover/dns, which equals sf² times the body term. -/
theorem tangent_intercept_above_threshold (q Nd es Cx th sf : ℝ) (hq : 0 < q) (hNd : 0 < Nd) (hes : 0 < es) (hCx : 0 < Cx)
    (hth : 0 < th) (hsf : 0 < sf) :
    q * (sf * Nd * th) / (2 / (1 / Cx + th / (2 * es))) - q * (sf * Nd * th) ^ 2 / (8 * es * Nd) - sf * Nd * th * deriv (fun ns ↦ q * ns / (2 / (1 / Cx + th / (2 * es))) - q * ns ^ 2 / (8 * es * Nd)) (sf * Nd * th) = sf ^ 2 * q * Nd * th ^ 2 / (8 * es) := by
  have hder : HasDerivAt (fun ns ↦ q * ns / (2 / (1 / Cx + th / (2 * es))) - q * ns ^ 2 / (8 * es * Nd)) _ (sf * Nd * th) :=
    (((hasDerivAt_id' _).const_mul q).div_const (2 / (1 / Cx + th / (2 * es)))).fun_sub ((((hasDerivAt_id' _).fun_pow 2).const_mul q).div_const (8 * es * Nd))
  rw [hder.deriv]
  field_simp
  ring

end ThresholdVoltageOfADoubleGate
